import Mathlib

/-!
# Delay between successive fluorescence photons of a resonantly driven two-level atom

A two-level atom at rest is driven on resonance with constant amplitude (rotating-wave approximation) and damped only by spontaneous emission (Born–Markov approximation). Every emitted photon is counted, and each count resets the atom to its ground state. G > 0 is the decay rate Γ of the excited population, and Om > 0 is the angular Rabi frequency Ω.

The probability density of the delay to the next photon has the Laplace transform w̃(z) = ΓΩ²/((2z + Γ)(z² + Γz + Ω²)). From it follow the mean delay, tbar = (Γ² + 2Ω²)/(ΓΩ²), and the variance of the delay, vart = 4/Γ² − 2/Ω² + Γ²/Ω⁴. The optical Bloch equations give the stationary excited population pss = Ω²/(Γ² + 2Ω²), so the stationary counting rate is Γ·pss. The theorems take these expressions as given and prove algebraic identities for them.
-/

open Real

namespace DelayBetweenSuccessiveFluorescencePhotonsOf

/-- The expression for the Laplace transform of the delay density equals 1 at z = 0, which is the normalisation condition for the density. -/
theorem delay_transform_at_zero_eq_one (G Om : ℝ) (hG : 0 < G) (hOm : 0 < Om) (hne : (2 * 0 + G) * (0 ^ 2 + G * 0 + Om ^ 2) ≠ 0) :
    G * Om ^ 2 / ((2 * 0 + G) * (0 ^ 2 + G * 0 + Om ^ 2)) = 1 := by
  field_simp
  ring

/-- The variance of the delay equals the square of the mean delay minus 6/Ω². -/
theorem delay_variance_eq_mean_sq_sub_six_div_rabi_sq (G Om tbar vart : ℝ) (hG : 0 < G) (hOm : 0 < Om)
    (etbar : tbar = (G ^ 2 + 2 * Om ^ 2) / (G * Om ^ 2))
    (evart : vart = 4 / G ^ 2 - 2 / Om ^ 2 + G ^ 2 / Om ^ 4) :
    vart = tbar ^ 2 - 6 / Om ^ 2 := by
  subst evart etbar
  field_simp
  ring

/-- The variance of the delay divided by the squared mean delay equals 1 − 6Γ²Ω²/(Γ² + 2Ω²)². -/
theorem delay_relative_variance_formula (G Om tbar vart : ℝ) (hG : 0 < G) (hOm : 0 < Om)
    (etbar : tbar = (G ^ 2 + 2 * Om ^ 2) / (G * Om ^ 2))
    (evart : vart = 4 / G ^ 2 - 2 / Om ^ 2 + G ^ 2 / Om ^ 4) :
    vart / tbar ^ 2 = 1 - 6 * G ^ 2 * Om ^ 2 / (G ^ 2 + 2 * Om ^ 2) ^ 2 := by
  subst evart etbar
  field_simp
  ring

/-- At the drive Ω = Γ/√2, the variance of the delay divided by the squared mean delay equals 1/4. -/
theorem delay_relative_variance_eq_quarter_at_rabi_eq_decay_div_sqrt_two (G : ℝ) (hG : 0 < G) :
    (4 / G ^ 2 - 2 / (G / √2) ^ 2 + G ^ 2 / (G / √2) ^ 4) / ((G ^ 2 + 2 * (G / √2) ^ 2) / (G * (G / √2) ^ 2)) ^ 2 = 1 / 4 := by
  grind

/-- The stationary counting rate, Γ times the stationary excited population, multiplied by the mean delay equals 1. -/
theorem stationary_rate_mul_mean_delay_eq_one (G Om pss tbar : ℝ) (hG : 0 < G) (hOm : 0 < Om)
    (epss : pss = Om ^ 2 / (G ^ 2 + 2 * Om ^ 2))
    (etbar : tbar = (G ^ 2 + 2 * Om ^ 2) / (G * Om ^ 2)) :
    G * pss * tbar = 1 := by
  subst etbar epss
  field_simp

end DelayBetweenSuccessiveFluorescencePhotonsOf
